import Mathlib

/-!
# Central and upwind tangents in the nudged elastic band

A nudged elastic band is a chain of images, spaced Rs apart, along the path y=0 of the energy U(x)+Cs·y²/2. Cs is the transverse curvature, Fs=−U′(x) the downhill force, taken constant, and aa=Fs/Rs. To first order, an image's transverse displacement obeys dy/ds=−Cs·y−Fs·θ, with relaxation variable s and tangent tilt θ. With displacements ym, y0, yp of the uphill neighbour, the image and the downhill neighbour, θ is (yp−ym)/(2Rs) for the central tangent and (y0−ym)/Rs for the upwind tangent.

For steepest descent with step h, these results are taken as given: the central tangent's largest squared transverse amplification factor is 1−2h·Cs+h²(Cs²+aa²), and the transverse step limits are 2Cs/(Cs²+aa²) (central) and 2/(Cs+2aa) (upwind).

The symbol prof denotes a Gaussian transverse displacement at position x and relaxation s. The last theorem concerns a cosine barrier of height Es and hop length Ls, where the force varies.
-/

open Real

namespace CentralAndUpwindTangentsInThe

/-- For positive x and s, the Gaussian profile y = exp(−Cs·s)·exp(−(x − Fs·s)²), which decays at rate Cs while travelling downhill at speed Fs, satisfies ∂y/∂s = −Cs·y − Fs·∂y/∂x. -/
theorem travelling_gaussian_solves_continuum_band_equation (Fs Cs x s prof : ℝ) (hFs : 0 < Fs) (hCs : 0 < Cs) (hx : 0 < x) (hs : 0 < s)
    (eprof : prof = exp ((-Cs) * s) * exp (-(x - Fs * s) ^ 2)) :
    deriv (fun s ↦ exp ((-Cs) * s) * exp (-(x - Fs * s) ^ 2)) s = (-Cs) * prof - Fs * deriv (fun x ↦ exp ((-Cs) * s) * exp (-(x - Fs * s) ^ 2)) x := by
  subst eprof
  have hder1 : HasDerivAt (fun s ↦ exp ((-Cs) * s) * exp (-(x - Fs * s) ^ 2)) _ s :=
    ((hasDerivAt_id' _).const_mul (-Cs)).exp.fun_mul ((((hasDerivAt_id' _).const_mul Fs).const_sub x).fun_pow 2).fun_neg.exp
  have hder2 : HasDerivAt (fun x ↦ exp ((-Cs) * s) * exp (-(x - Fs * s) ^ 2)) _ x :=
    (((hasDerivAt_id' _).sub_const (Fs * s)).fun_pow 2).fun_neg.exp.const_mul (exp ((-Cs) * s))
  rw [hder1.deriv, hder2.deriv]
  ring

/-- The sideways force −Fs·θ with the upwind tangent equals that with the central tangent plus the force of transverse springs of stiffness Fs/(2Rs) joining the image to its two neighbours. -/
theorem upwind_tilt_force_eq_central_plus_transverse_springs (Rs Fs ym y0 yp : ℝ) (hRs : 0 < Rs) (hFs : 0 < Fs) :
    (-Fs) * (y0 - ym) / Rs = (-Fs) * (yp - ym) / (2 * Rs) + Fs / Rs / 2 * (yp - 2 * y0 + ym) := by
  ring

/-- At the step h = 2Cs/(Cs² + aa²), the largest squared transverse amplification factor of the central tangent equals 1. -/
theorem central_squared_amplification_eq_one_at_step_limit (Cs aa : ℝ) (hCs : 0 < Cs) (haa : 0 < aa) :
    1 - 2 * (2 * Cs / (Cs ^ 2 + aa ^ 2)) * Cs + (2 * Cs / (Cs ^ 2 + aa ^ 2)) ^ 2 * (Cs ^ 2 + aa ^ 2) = 1 := by
  field_simp
  ring

/-- The upwind step limit divided by the central step limit equals (Cs² + aa²)/(Cs² + 2·aa·Cs). -/
theorem ratio_of_upwind_to_central_step_limit (Cs aa : ℝ) (hCs : 0 < Cs) (haa : 0 < aa) :
    2 / (Cs + 2 * aa) / (2 * Cs / (Cs ^ 2 + aa ^ 2)) = (Cs ^ 2 + aa ^ 2) / (Cs ^ 2 + 2 * aa * Cs) := by
  field_simp

/-- At aa = 2Cs, the ratio of the upwind to the central step limit equals 1. -/
theorem step_limit_ratio_eq_one_at_crossover (Cs : ℝ) (hCs : 0 < Cs) :
    (Cs ^ 2 + (2 * Cs) ^ 2) / (Cs ^ 2 + 2 * (2 * Cs) * Cs) = 1 := by
  field_simp

/-- At the step h = Cs/(Cs² + aa²), half the central step limit, the largest squared transverse amplification factor of the central tangent equals aa²/(aa² + Cs²). -/
theorem central_squared_amplification_at_half_step_limit (Cs aa : ℝ) (hCs : 0 < Cs) (haa : 0 < aa) :
    1 - 2 * (Cs / (Cs ^ 2 + aa ^ 2)) * Cs + (Cs / (Cs ^ 2 + aa ^ 2)) ^ 2 * (Cs ^ 2 + aa ^ 2) = aa ^ 2 / (aa ^ 2 + Cs ^ 2) := by
  field_simp
  ring

/-- For the energy profile U(x) = (Es/2)·(1 + cos(2πx/Ls)), the force −U′(x) along the path at x > 0 equals (π·Es/Ls)·sin(2πx/Ls). -/
theorem force_along_cosine_barrier (Es Ls x : ℝ) (hEs : 0 < Es) (hLs : 0 < Ls) (hx : 0 < x) :
    -deriv (fun x ↦ Es / 2 * (1 + cos (2 * π * x / Ls))) x = π * Es / Ls * sin (2 * π * x / Ls) := by
  have hder : HasDerivAt (fun x ↦ Es / 2 * (1 + cos (2 * π * x / Ls))) _ x :=
    ((((hasDerivAt_id' _).const_mul (2 * π)).div_const Ls).cos.const_add 1).const_mul (Es / 2)
  rw [hder.deriv]
  ring

end CentralAndUpwindTangentsInThe
